import Mathlib

/-!
# Dispersion interaction in a dielectric: local-field factor and force kernel

Two small, neutral, spherical particles interact as point dipoles in a homogeneous, isotropic, nonmagnetic dielectric at zero temperature. For weak coupling, their dispersion energy in Gaussian units is taken as

U = −(ħ/π) ∫₀^∞ du (α_A* α_B*/ε²) F(κr)/r⁶,
F(x) = e^(−2x)(3 + 6x + 5x² + 2x³ + x⁴).

Here α_A* and α_B* are the excess polarizabilities at imaginary frequency iu. The force is −dU/dr. For a molecule centred in an empty spherical cavity, the part of α* linear in its vacuum polarizability α is L²α.

In the theorems, ep is the medium's permittivity ε = ε(iu), Ls is the cavity's local-field factor L = 3ε/(2ε + 1), r is the distance between the particles, and kap is κ = u√ε/c, the inverse decay length of the field in the medium, with c the vacuum speed of light.
-/

open Real

namespace DispersionInteractionInADielectricLocal

/-- For ε > 0, the local-field factor L = 3ε/(2ε + 1) satisfies L²/ε = 1 − (4ε − 1)(ε − 1)/(2ε + 1)². -/
theorem local_field_factor_sq_div_permittivity_eq (ep Ls : ℝ) (hep : 0 < ep) (eLs : Ls = 3 * ep / (2 * ep + 1)) :
    Ls ^ 2 / ep = 1 - (4 * ep - 1) * (ep - 1) / (2 * ep + 1) ^ 2 := by
  subst eLs
  field_simp
  ring

/-- For r > 0 and fixed κ > 0, the distance-dependent factor F(κr)/r⁶ of the energy integrand has the derivative −H(κr)/r⁷ with respect to r, where H(x) = 2e^(−2x)(9 + 18x + 16x² + 8x³ + 3x⁴ + x⁵). -/
theorem potential_kernel_deriv_eq_neg_force_kernel (r kap : ℝ) (hr : 0 < r) (hkap : 0 < kap) :
    deriv (fun r ↦ exp ((-2) * (kap * r)) * (3 + 6 * (kap * r) + 5 * (kap * r) ^ 2 + 2 * (kap * r) ^ 3 + (kap * r) ^ 4) / r ^ 6) r = (-(2 * exp ((-2) * (kap * r)) * (9 + 18 * (kap * r) + 16 * (kap * r) ^ 2 + 8 * (kap * r) ^ 3 + 3 * (kap * r) ^ 4 + (kap * r) ^ 5))) / r ^ 7 := by
  have hder : HasDerivAt (fun r ↦ exp ((-2) * (kap * r)) * (3 + 6 * (kap * r) + 5 * (kap * r) ^ 2 + 2 * (kap * r) ^ 3 + (kap * r) ^ 4) / r ^ 6) _ r :=
    ((((hasDerivAt_id' _).const_mul kap).const_mul (-2)).exp.fun_mul (((((((hasDerivAt_id' _).const_mul kap).const_mul 6).const_add 3).fun_add ((((hasDerivAt_id' _).const_mul kap).fun_pow 2).const_mul 5)).fun_add ((((hasDerivAt_id' _).const_mul kap).fun_pow 3).const_mul 2)).fun_add (((hasDerivAt_id' _).const_mul kap).fun_pow 4))).fun_div ((hasDerivAt_id' _).fun_pow 6) (by positivity)
  rw [hder.deriv]
  field_simp
  ring

end DispersionInteractionInADielectricLocal
